import Mathlib

/-!
# Hydrogen supply for reducing an oxide film

Hydrogen containing some water vapour reduces an oxide film to metal at constant temperature. Each oxygen atom removed turns one H₂ into H₂O. The ratio of the partial pressures of H₂O and H₂ is q. Water fractions are mole fractions within H₂ + H₂O: w in the feed, ye at equilibrium between gas, oxide and metal, with w < ye. The least supply of H₂ + H₂O that removes no moles of oxygen atoms is taken as no / (ye − w).

The flow model is a single stirred cell holding a negligible amount of gas. It is fed with H₂ + H₂O at the constant molar rate ff, and its steady water fraction is ys. Until the oxide is gone, oxygen leaves the film at the molar rate kw · (ye − ys), with kw a positive constant.
-/

open Real

namespace HydrogenSupplyForReducingAnOxide

/-- The water fraction q / (1 + q) has the derivative 1 / (1 + q)² with respect to the ratio q of the partial pressures of H₂O and H₂. -/
theorem deriv_water_fraction_wrt_pressure_ratio (q : ℝ) (hq : 0 < q) :
    deriv (fun q ↦ q / (1 + q)) q = 1 / (1 + q) ^ 2 := by
  have hder : HasDerivAt (fun q ↦ q / (1 + q)) _ q :=
    (hasDerivAt_id' _).fun_div ((hasDerivAt_id' _).const_add 1) (by positivity)
  rw [hder.deriv]
  ring

/-- The water fraction ys = (ff · w + kw · ye) / (ff + kw) satisfies the steady water balance of the stirred cell: the net inflow of water and the water made at the wall add up to zero. -/
theorem steady_water_fraction_satisfies_balance (ff kw w ye ys : ℝ) (hff : 0 < ff) (hkw : 0 < kw) (hw : 0 < w) (hye : 0 < ye)
    (eys : ys = (ff * w + kw * ye) / (ff + kw)) :
    ff * (w - ys) + kw * (ye - ys) = 0 := by
  subst eys
  field_simp
  ring

/-- The H₂ + H₂O fed to the stirred cell while no moles of oxygen atoms are removed at the steady rate equals the least supply times 1 + ff / kw. -/
theorem stirred_cell_supply_eq_least_supply_mul (ff kw no w ye ys : ℝ) (hff : 0 < ff) (hkw : 0 < kw) (hno : 0 < no) (hw : 0 < w)
    (hye : 0 < ye) (hne : kw * (ye - ys) ≠ 0) (hne1 : ye - w ≠ 0)
    (eys : ys = (ff * w + kw * ye) / (ff + kw)) :
    ff * no / (kw * (ye - ys)) = no / (ye - w) * (1 + ff / kw) := by
  subst eys
  grind

/-- The H₂ contained in the least supply, per mole of oxygen atoms removed, is (1 − w) / (ye − w). Its derivative with respect to the water fraction w of the feed is (1 − ye) / (ye − w)². -/
theorem deriv_least_hydrogen_wrt_feed_water_fraction (w ye : ℝ) (hw : 0 < w) (hye : 0 < ye) (hne : ye - w ≠ 0) (hne1 : (ye - w) ^ 2 ≠ 0) :
    deriv (fun w ↦ (1 - w) / (ye - w)) w = (1 - ye) / (ye - w) ^ 2 := by
  have hder : HasDerivAt (fun w ↦ (1 - w) / (ye - w)) _ w :=
    ((hasDerivAt_id' _).const_sub 1).fun_div ((hasDerivAt_id' _).const_sub ye) hne
  rw [hder.deriv]
  ring

end HydrogenSupplyForReducingAnOxide
